import Mathlib

/-!
# Ising model on Husimi cacti: identities for the ferromagnetic transition and for proton disorder in ice

Ising spins ±1 with pair energy −Jσσ′ occupy a Husimi cactus of triangles (m=3) or tetrahedra (m=4), with q clusters meeting at each interior site. Here v = exp(2J/kT) and Pv = 3+4v+v⁴; an isolated tetrahedron has partition function 2Pv/v. In isolated clusters, c3v (triangle) and c4v (tetrahedron) are the pair correlations and p4v is the mean four-spin product; cc and pp denote pair correlation and four-spin product as free variables.

A field h (weight exp(hσ)) on a cluster's outer spins, with th = tanh h, induces a field b on its inner spin: tanh b equals 2·cc·th/(1+cc·th²) for triangles and (3·cc·th+pp·th³)/(1+3·cc·th²) for tetrahedra. The ferromagnetic critical condition is (q−1)(m−1)·cc = 1.

Tetrahedra with q=2 and J<0 model proton disorder in ice; Wv = 8v(1+v³)/Pv enters the logarithmic slope of its heat capacity.
-/

open Real

namespace IsingModelOnHusimiCactiIdentities

/-- The mean product of the four spins of a tetrahedron, (v⁴ − 4v + 3)/Pv, equals (v − 1)²(v² + 2v + 3)/Pv. -/
theorem four_spin_product_factorization (v Pv p4v : ℝ) (hv : 0 < v) (ePv : Pv = 3 + 4 * v + v ^ 4)
    (ep4v : p4v = (v ^ 4 - 4 * v + 3) / Pv) :
    p4v = (v - 1) ^ 2 * (v ^ 2 + 2 * v + 3) / Pv := by
  subst ep4v ePv
  ring

/-- In a tetrahedron, three times the squared pair correlation minus the mean four-spin product equals 2(v² − 1)³(v² + 3)/Pv². -/
theorem three_pair_correlation_sq_sub_four_spin_product (v Pv c4v p4v : ℝ) (hv : 0 < v) (ePv : Pv = 3 + 4 * v + v ^ 4)
    (ec4v : c4v = (v ^ 4 - 1) / Pv) (ep4v : p4v = (v ^ 4 - 4 * v + 3) / Pv) :
    3 * c4v ^ 2 - p4v = 2 * (v ^ 2 - 1) ^ 3 * (v ^ 2 + 3) / Pv ^ 2 := by
  subst ep4v ec4v ePv
  field_simp
  ring

/-- The difference between (3·cc·th + cc³·th³)/(1 + 3·cc²·th²) and the tetrahedron expression for tanh b, written over the product of their denominators, has the numerator th³·[9cc² − 8cc³ − pp + 3cc²·th²·(cc² − pp)]. -/
theorem tetrahedron_field_comparison_numerator (th cc pp : ℝ) (hth : 0 < th) (hcc : 0 < cc) (hpp : 0 < pp) :
    (3 * cc * th + cc ^ 3 * th ^ 3) * (1 + 3 * cc * th ^ 2) - (3 * cc * th + pp * th ^ 3) * (1 + 3 * cc ^ 2 * th ^ 2) = th ^ 3 * (9 * cc ^ 2 - 8 * cc ^ 3 - pp + 3 * cc ^ 2 * th ^ 2 * (cc ^ 2 - pp)) := by
  ring

/-- With pp set to 3cc² and th set to 1, the bracket 9cc² − 8cc³ − pp + 3cc²·th²·(cc² − pp) of the tetrahedron numerator equals cc²·(6 − 8cc − 6cc²). -/
theorem comparison_numerator_bracket_at_extreme_values (cc : ℝ) (hcc : 0 < cc) :
    9 * cc ^ 2 - 8 * cc ^ 3 - 3 * cc ^ 2 + 3 * cc ^ 2 * (cc ^ 2 - 3 * cc ^ 2) = cc ^ 2 * (6 - 8 * cc - 6 * cc ^ 2) := by
  ring

/-- For v² ≠ 1, the value th² = (v² − 5)/(v² − 1) satisfies 1 + c3v·th² = 2·c3v, the equation for a nonzero fixed point b = h on the triangle cactus with q = 2. -/
theorem triangle_fixed_point_solution (v c3v : ℝ) (hv : 0 < v) (hne : v ^ 2 - 1 ≠ 0) (ec3v : c3v = (v ^ 2 - 1) / (v ^ 2 + 3)) :
    1 + c3v * (v ^ 2 - 5) / (v ^ 2 - 1) = 2 * c3v := by
  subst ec3v
  field_simp
  ring

/-- The quantity 3·c4v − 1, whose vanishing is the critical condition for tetrahedra with q = 2, multiplied by Pv/2 equals (v + 1)(v³ − v² + v − 3). -/
theorem tetrahedron_critical_condition_factorization (v Pv c4v : ℝ) (hv : 0 < v) (ePv : Pv = 3 + 4 * v + v ^ 4)
    (ec4v : c4v = (v ^ 4 - 1) / Pv) :
    (3 * c4v - 1) * Pv / 2 = (v + 1) * (v ^ 3 - v ^ 2 + v - 3) := by
  subst ec4v ePv
  field_simp
  ring

/-- The term Wv in the logarithmic slope of the heat capacity of model ice equals 2v·(dPv/dv)/Pv. -/
theorem heat_capacity_slope_term_as_log_derivative (v Pv Wv : ℝ) (hv : 0 < v) (ePv : Pv = 3 + 4 * v + v ^ 4)
    (eWv : Wv = 8 * v * (1 + v ^ 3) / Pv) :
    Wv = 2 * v * deriv (fun v ↦ 3 + 4 * v + v ^ 4) v / Pv := by
  subst eWv ePv
  have hder : HasDerivAt (fun v ↦ 3 + 4 * v + v ^ 4) _ v :=
    (((hasDerivAt_id' _).const_mul 4).const_add 3).fun_add ((hasDerivAt_id' _).fun_pow 4)
  rw [hder.deriv]
  ring

end IsingModelOnHusimiCactiIdentities
